import Mathlib

/-!
# Flat-band weight of fixed charge on either side of the interface in a two-layer gate dielectric

A planar metal–dielectric–semiconductor stack has a linear, insulating dielectric with bias-independent fixed charge and no interface traps. A sheet of charge Q per unit area at distance x from the gate shifts the flat-band voltage by −Q·S(x), with the weight S(x) = ∫₀ˣ dx′/ε(x′). The dielectric has two uniform layers: one of thickness t_H next to the gate, with absolute permittivity p1 > 0 (HfO₂ in the model), and one next to the semiconductor, with absolute permittivity p2 > 0 (SiO₂).

At signed displacement u = x − t_H from their interface, S(t_H + u) − S(t_H) equals u/p1 in the first layer and u/p2 in the second. The theorems check algebraically that both branches are given by one expression, an odd plus an even term: (u/2)(1/p2 + 1/p1) + (|u|/2)(1/p2 − 1/p1). In them, z > 0 is the distance from the interface, so u = ±z.
-/

open Real

namespace FlatBandWeightOfFixedCharge

/-- At distance z from the interface toward the semiconductor (u = z), the odd and even terms add up to z/p2, the weight relative to the interface in the layer of permittivity p2. -/
theorem odd_plus_even_weight_on_semiconductor_side (z p1 p2 : ℝ) (hz : 0 < z) (hp1 : 0 < p1) (hp2 : 0 < p2) :
    z / 2 * (1 / p2 + 1 / p1) + |z| / 2 * (1 / p2 - 1 / p1) = z / p2 := by
  grind

/-- At distance z from the interface toward the gate (u = −z), the odd and even terms add up to −z/p1, the weight relative to the interface in the layer of permittivity p1. -/
theorem odd_plus_even_weight_on_gate_side (z p1 p2 : ℝ) (hz : 0 < z) (hp1 : 0 < p1) (hp2 : 0 < p2) :
    (-z) / 2 * (1 / p2 + 1 / p1) + |-z| / 2 * (1 / p2 - 1 / p1) = (-z) / p1 := by
  grind

end FlatBandWeightOfFixedCharge
